import Mathlib

/-!
# Exchange terms in a two-valley two-dimensional electron gas

A two-dimensional electron gas at zero temperature, modelling a Si inversion layer, has g = 4 spin and valley flavours. Its interaction w(q) = u0 − bb·q² is treated to first order.

In the first theorem, equally occupied valleys feel a weak periodic potential of wave number G > 2k_F, with k_F the Fermi wave number, and z = √(1 − 4k_F²/G²). Equating the Kohn–Sham and interacting densities gives the Hartree-exchange kernel K = w(G) − (u0 − bb·G²·X)/g, where X is a sum of three terms depending on z.

In the second, the gas is uniform and the valleys are split. Their densities per spin are r + dd/2 and r − dd/2, with mean r and difference dd, and k_F² = 4πr. A flavour of density ρ has the exchange self-energy −u0·ρ + 6π·bb·ρ² at its Fermi circle.
-/

open Real

namespace ExchangeTermsInATwoValley

/-- For z > 0, the three terms of the coefficient X in the Hartree-exchange kernel, −(1 − z)²/12, (1 − z)(2 + z)/12 and (1 + z)/2, add up to (7 + 7z − 2z²)/12. -/
theorem kernel_gradient_terms_sum (z : ℝ) (hz : 0 < z) :
    (-(1 - z) ^ 2) / 12 + (1 - z) * (2 + z) / 12 + (1 + z) / 2 = (7 + 7 * z - 2 * z ^ 2) / 12 := by
  ring

/-- For positive r, u0, bb and dd, the exchange self-energy −u0·ρ + 6π·bb·ρ² at the valley density ρ = r + dd/2 minus its value at ρ = r − dd/2 equals −dd·(u0 − 3·bb·k_F²), where k_F² = 4πr. -/
theorem valley_exchange_self_energy_difference (r u0 bb dd : ℝ) (hr : 0 < r) (hu0 : 0 < u0) (hbb : 0 < bb) (hdd : 0 < dd) :
    (-u0) * dd + 6 * π * bb * ((r + dd / 2) ^ 2 - (r - dd / 2) ^ 2) = (-dd) * (u0 - 3 * bb * 4 * π * r) := by
  ring

end ExchangeTermsInATwoValley
